import Mathlib

/-!
# Silane monolayer on spherical silica filler: size dependence and mass balance

A filler of mass mm consists of smooth, nonporous silica spheres of diameter dd and density DD. A monolayer has one silane molecule, of molar mass WW, on each surface area ss. With NN the Avogadro constant, it takes the silane mass mm·(6/(DD·dd))·WW/(NN·ss). For lognormal diameters, z = ln(diameter/median) is Gaussian with mean zero and standard deviation sig, and k is the power of the diameter being averaged.

The silane is glycidoxypropyl trimethoxysilane, R–Si(OCH₃)₃ with R = C₆H₁₁O₂. The atomic masses of C, H, O and Si are aC, aH, aO and aSi. All three methoxy groups are assumed to hydrolyse, with the epoxy ring staying closed. All three resulting silanol groups condense: bb per molecule with surface Si–OH groups and 3 − bb with neighbouring molecules. Each Si–O–Si link releases one water molecule, and a link between neighbours is shared by two molecules.
-/

open Real

namespace SilaneMonolayerOnSphericalSilicaFiller

/-- At fixed filler mass, the diameter times the derivative of the logarithm of the monolayer silane mass with respect to the diameter equals −1. -/
theorem monolayer_demand_log_slope_eq_neg_one (dd DD mm WW ss NN : ℝ) (hdd : 0 < dd) (hDD : 0 < DD) (hmm : 0 < mm) (hWW : 0 < WW)
    (hss : 0 < ss) (hNN : 0 < NN) :
    dd * deriv (fun dd ↦ log (mm * (6 / (DD * dd)) * WW / (NN * ss))) dd = -1 := by
  have hder : HasDerivAt (fun dd ↦ log (mm * (6 / (DD * dd)) * WW / (NN * ss))) _ dd :=
    (((((hasDerivAt_const _ 6).fun_div ((hasDerivAt_id' _).const_mul DD) (by positivity)).const_mul mm).mul_const WW).div_const (NN * ss)).log (by positivity)
  rw [hder.deriv]
  field_simp
  ring

/-- The masses of the group C₆H₁₁O₂, one silicon atom and three methoxy groups add up to the formula mass of C₉H₂₀O₅Si. -/
theorem silane_mass_from_groups_eq_formula_mass (aC aH aO aSi : ℝ) (haC : 0 < aC) (haH : 0 < aH) (haO : 0 < aO) (haSi : 0 < aSi) :
    6 * aC + 11 * aH + 2 * aO + aSi + 3 * (aO + aC + 3 * aH) = 9 * aC + 20 * aH + 5 * aO + aSi := by
  ring

/-- The exponent k·z − z²/(2·sig²) in the k-th moment of the lognormal diameter equals k²·sig²/2 plus the exponent of a Gaussian of the same width centred at z = k·sig². -/
theorem lognormal_moment_exponent_completed_square (sig z k : ℝ) (hsig : 0 < sig) :
    k * z - z ^ 2 / (2 * sig ^ 2) = k ^ 2 * sig ^ 2 / 2 - (z - k * sig ^ 2) ^ 2 / (2 * sig ^ 2) := by
  field_simp
  ring

/-- One silane molecule and three water molecules have the same total mass as one R–Si(OH)₃ molecule and three methanol molecules. -/
theorem hydrolysis_mass_balance (aC aH aO aSi : ℝ) (haC : 0 < aC) (haH : 0 < aH) (haO : 0 < aO) (haSi : 0 < aSi) :
    9 * aC + 20 * aH + 5 * aO + aSi + 3 * (2 * aH + aO) = 6 * aC + 11 * aH + 2 * aO + aSi + 3 * (aO + aH) + 3 * (aC + 4 * aH + aO) := by
  ring

/-- The three water molecules taken by hydrolysis, less the bb + (3 − bb)/2 returned by condensation, leave a net consumption of (3 − bb)/2 per silane molecule. -/
theorem net_water_consumed_per_silane (bb : ℝ) (hbb : 0 < bb) :
    3 - (bb + (3 - bb) / 2) = (3 - bb) / 2 := by
  ring

/-- The mass of one silane molecule plus (3 − bb)/2 water molecules minus three methanol molecules equals the mass of R, one silicon atom and (3 − bb)/2 oxygen atoms minus bb hydrogen atoms. -/
theorem mass_gain_per_silane_eq_atom_count (aC aH aO aSi bb : ℝ) (haC : 0 < aC) (haH : 0 < aH) (haO : 0 < aO) (haSi : 0 < aSi)
    (hbb : 0 < bb) :
    9 * aC + 20 * aH + 5 * aO + aSi + (3 - bb) / 2 * (2 * aH + aO) - 3 * (aC + 4 * aH + aO) = 6 * aC + 11 * aH + 2 * aO + aSi + (3 - bb) / 2 * aO - bb * aH := by
  ring

end SilaneMonolayerOnSphericalSilicaFiller
